import Mathlib

/-!
# Elastic relaxation of a defect cell with a strain-dependent dipole

A periodic cubic cell holds one defect with an isotropic elastic dipole. The external pressure is zero, and x is the volume strain relative to the unstrained host. The dipole is q at x = 0 and q + al·x at strain x, with q and al positive. K is the host bulk modulus times the unstrained cell volume, and the factor z scales al, with z = 0 for a constant dipole.

Where an internal coordinate u of the atoms appears, the cell energy is quadratic in x and u. K is then its second derivative in x at fixed u, g the mixed derivative in x and u, and kk the second derivative in u.

Another strain measure s obeys x = s + m·s² + …, and b is the pressure derivative of the host bulk modulus at zero pressure.
-/

open Real

namespace ElasticRelaxationOfADefectCell

/-- The energy released when the cell relaxes from zero strain to zero mean stress is q²/(2(K − al·z)). Its derivative with respect to z at z = 0 is al·q²/(2K²). -/
theorem deriv_relaxation_energy_at_constant_dipole (q al K : ℝ) (hq : 0 < q) (hal : 0 < al) (hK : 0 < K) (hne : 2 * (K - al * 0) ≠ 0) :
    deriv (fun z ↦ q ^ 2 / (2 * (K - al * z))) 0 = al * q ^ 2 / (2 * K ^ 2) := by
  have hder : HasDerivAt (fun z ↦ q ^ 2 / (2 * (K - al * z))) _ 0 :=
    (hasDerivAt_const _ (q ^ 2)).fun_div ((((hasDerivAt_id' _).const_mul al).const_sub K).const_mul 2) (by positivity)
  rw [hder.deriv]
  ring

/-- At fixed volume strain x, the derivative of the cell energy with respect to the internal coordinate u vanishes at u = −g·x/kk. -/
theorem energy_stationary_in_internal_coordinate (q K g kk x : ℝ) (hq : 0 < q) (hK : 0 < K) (hg : 0 < g) (hkk : 0 < kk) :
    deriv (fun u ↦ (-q) * x + K * x ^ 2 / 2 + g * x * u + kk * u ^ 2 / 2) ((-g) * x / kk) = 0 := by
  have hder : HasDerivAt (fun u ↦ (-q) * x + K * x ^ 2 / 2 + g * x * u + kk * u ^ 2 / 2) _ ((-g) * x / kk) :=
    (((hasDerivAt_id' _).const_mul (g * x)).const_add ((-q) * x + K * x ^ 2 / 2)).fun_add ((((hasDerivAt_id' _).fun_pow 2).const_mul kk).div_const 2)
  rw [hder.deriv]
  grind

/-- The corrections to the relaxation energy from the strain dependence of the dipole and from the cubic term of the host, evaluated in the measure s at s = q/K, add up to the same value as in the volume strain. The sum does not depend on m. -/
theorem sum_of_corrections_independent_of_strain_measure (q al K m b : ℝ) (hq : 0 < q) (hal : 0 < al) (hK : 0 < K) (hm : 0 < m) (hb : 0 < b) :
    (al + 2 * m * q) * (q / K) ^ 2 / 2 - (K * m - K * (1 + b) / 6) * (q / K) ^ 3 = al * q ^ 2 / (2 * K ^ 2) + (1 + b) * q ^ 3 / (6 * K ^ 2) := by
  field_simp
  ring

end ElasticRelaxationOfADefectCell
